import Mathlib

/-!
# Counting the distinct rows of the Shavitt graph

The Shavitt graph encodes the genealogically spin-coupled full configuration interaction basis for N electrons of total spin S in n orthonormal spatial orbitals, without selection by spatial symmetry. Its Paldus labels are a = N/2 − S, b = 2S and c = n − N/2 − S. Put d = min(a,c) and e = max(a,c). Its vertices (distinct rows) form a box topped by a stepped pyramid and number V = (a+1)(b+1)(c+1) + P, where P is the sum of (d+1−t)(e+1−t) over t = 1,…,d. In closed form, P = d(d+1)(e+1)/2 − d(d+1)(d+2)/6.

The theorems are algebraic steps in this count, stated for positive real variables. The symbols aa, bb, dd and ee stand for a, b, d and e. The symbol mm stands for m = n/2 in the half-filled singlet (N = n, S = 0), where a = c = m and b = 0.
-/

open Real

namespace CountingTheDistinctRowsOfThe

/-- The four terms obtained by expanding the pyramid count P and inserting the sums of t and t² combine to d(d+1)(e+1)/2 − d(d+1)(d+2)/6. -/
theorem pyramid_power_sum_terms_combine (dd ee : ℝ) (hdd : 0 < dd) (hee : 0 < ee) :
    dd * (dd + 1) * (ee + 1) - dd * (dd + 1) ^ 2 / 2 - dd * (dd + 1) * (ee + 1) / 2 + dd * (dd + 1) * (2 * dd + 1) / 6 = dd * (dd + 1) * (ee + 1) / 2 - dd * (dd + 1) * (dd + 2) / 6 := by
  ring

/-- The closed form of the pyramid count P decreases by d·e when d and e are both lowered by one. -/
theorem pyramid_closed_form_difference (dd ee : ℝ) (hdd : 0 < dd) (hee : 0 < ee) :
    dd * (dd + 1) * (ee + 1) / 2 - dd * (dd + 1) * (dd + 2) / 6 - ((dd - 1) * dd * ee / 2 - (dd - 1) * dd * (dd + 1) / 6) = dd * ee := by
  ring

/-- At half filling, where a = c = d, the expression (a+1)²(b+1+a/2) − a(a+1)(a+2)/6 for the number of distinct rows equals b(a+1)² + (a+1)(a+2)(2a+3)/6. -/
theorem row_count_formula_at_half_filling (aa bb : ℝ) (haa : 0 < aa) (hbb : 0 < bb) :
    (aa + 1) ^ 2 * (bb + 1 + aa / 2) - aa * (aa + 1) * (aa + 2) / 6 = bb * (aa + 1) ^ 2 + (aa + 1) * (aa + 2) * (2 * aa + 3) / 6 := by
  ring

/-- For the half-filled singlet, the row count expression (m+1)(m+2)(2m+3)/6 grows by the factor (1 + 2/(m+1))(1 + 2/(2m+3)) when m is raised by one, that is, when two orbitals and two electrons are added. -/
theorem half_filled_singlet_row_count_growth_factor (mm : ℝ) (hmm : 0 < mm) :
    (mm + 2) * (mm + 3) * (2 * mm + 5) / ((mm + 1) * (mm + 2) * (2 * mm + 3)) = (1 + 2 / (mm + 1)) * (1 + 2 / (2 * mm + 3)) := by
  field_simp
  ring

end CountingTheDistinctRowsOfThe
